import Mathlib

/-!
# Gibbs Energy Curvature and Feed Composition in a Three-Species Gas Reaction

One reaction runs in an ideal-gas mixture of three species at fixed temperature and pressure. The stoichiometric numbers of species 1, 2 and 3 are p, q and r, negative for reactants and positive for products, and D = p + q + r is their sum. In the curvature identity, n1, n2 and n3 are the amounts present in the mixture and N is their total. There, p²/n1 + q²/n2 + r²/n3 − D²/N is the second derivative of the Gibbs energy with respect to the extent of reaction, at fixed supplied amounts, divided by RT. In the feed identity, n1, n2 and n3 are instead the supplied amounts, N is their total, and z is the extent of reaction, so that n1 + p·z of species 1 and N + D·z in total are present.
-/

open Real

namespace GibbsEnergyCurvatureAndFeedComposition

/-- The expression for the curvature of the Gibbs energy divided by RT equals a sum of squares weighted by the amounts of the three species. Each square contains the difference between a species' stoichiometric number per amount and the ratio D/N. -/
theorem gibbs_curvature_eq_weighted_sum_of_squares (n1 n2 n3 p q r D N : ℝ) (hn1 : 0 < n1) (hn2 : 0 < n2) (hn3 : 0 < n3)
    (eD : D = p + q + r) (eN : N = n1 + n2 + n3) :
    p ^ 2 / n1 + q ^ 2 / n2 + r ^ 2 / n3 - D ^ 2 / N = n1 * (p / n1 - D / N) ^ 2 + n2 * (q / n2 - D / N) ^ 2 + n3 * (r / n3 - D / N) ^ 2 := by
  subst eN eD
  field_simp
  ring

/-- For nonzero D, the amount of species 1 minus p/D times the total amount has the same value at extent z as in the feed. -/
theorem amount_minus_fraction_of_total_eq_feed_value (n1 n2 n3 p q r z D N : ℝ) (hn1 : 0 < n1) (hn2 : 0 < n2) (hn3 : 0 < n3) (hne : D ≠ 0)
    (eD : D = p + q + r) (eN : N = n1 + n2 + n3) :
    n1 + p * z - p / D * (N + D * z) = n1 - p / D * N := by
  subst eN eD
  field_simp
  ring

end GibbsEnergyCurvatureAndFeedComposition
